import Mathlib

/-!
# Thickness sensitivity of Kiessig fringes in X-ray reflectivity

X-rays reflected at the top and bottom of a film interfere, giving Kiessig fringes. Here x is the wave-vector transfer, y the film thickness, and μ the mean photon count at one scan point. For Poisson counts, that point contributes (∂μ/∂y)²/μ to the Fisher information on the thickness.

In the first theorem, μ = kk·(1 + W·cos(xy)), where kk is the envelope of the counts and W the fringe visibility.

In the second, μ = kk·(u² + v² + 2uv·cos(xy))/x⁴, the first Born approximation for a uniform film with flat, sharp interfaces. There u and v are the electron-density steps at the surface and the buried interface, and kk = n₀(4πrₑ)², with n₀ the mean number of incident photons per point and rₑ the classical electron radius.

All variables are positive, and derivatives are taken in y with the others fixed.
-/

open Real

namespace ThicknessSensitivityOfKiessigFringesIn

/-- For a nonzero mean count μ = kk·(1 + W·cos(xy)), the Fisher information term (∂μ/∂y)²/μ equals kk·x²·W²·sin²(xy)/(1 + W·cos(xy)). -/
theorem thickness_information_of_one_scan_point (x y kk W : ℝ) (hx : 0 < x) (hy : 0 < y) (hkk : 0 < kk) (hW : 0 < W)
    (hne : kk * (1 + W * cos (x * y)) ≠ 0) (hne1 : 1 + W * cos (x * y) ≠ 0) :
    (deriv (fun y ↦ kk * (1 + W * cos (x * y))) y) ^ 2 / (kk * (1 + W * cos (x * y))) = kk * x ^ 2 * W ^ 2 * (sin (x * y)) ^ 2 / (1 + W * cos (x * y)) := by
  have hder : HasDerivAt (fun y ↦ kk * (1 + W * cos (x * y))) _ y :=
    ((((hasDerivAt_id' _).const_mul x).cos.const_mul W).const_add 1).const_mul kk
  rw [hder.deriv]
  field_simp

/-- The derivative of the Born mean count kk·(u² + v² + 2uv·cos(xy))/x⁴ with respect to the thickness y is −2·kk·u·v·sin(xy)/x³. -/
theorem thickness_derivative_of_born_mean_count (x y u v kk : ℝ) (hx : 0 < x) (hy : 0 < y) (hu : 0 < u) (hv : 0 < v) (hkk : 0 < kk) :
    deriv (fun y ↦ kk * (u ^ 2 + v ^ 2 + 2 * u * v * cos (x * y)) / x ^ 4) y = (-2) * kk * u * v * sin (x * y) / x ^ 3 := by
  have hder : HasDerivAt (fun y ↦ kk * (u ^ 2 + v ^ 2 + 2 * u * v * cos (x * y)) / x ^ 4) _ y :=
    (((((hasDerivAt_id' _).const_mul x).cos.const_mul (2 * u * v)).const_add (u ^ 2 + v ^ 2)).const_mul kk).div_const (x ^ 4)
  rw [hder.deriv]
  field_simp

end ThicknessSensitivityOfKiessigFringesIn
